import Mathlib

/-!
# Noise power received by a load with cancelled reactance

A noise source with internal resistance Ro > 0 feeds a load with resistance rl > 0. The reactance of the load is the negative of the source reactance, so the two cancel in the series circuit. The open-circuit noise voltage of the source has the density S, its mean square per unit bandwidth. The load then receives the power density S·rl/(Ro + rl)², which is power per unit bandwidth. The theorems concern this power density divided by S, that is rl/(Ro + rl)², as a function of rl at fixed Ro.
-/

open Real

namespace NoisePowerReceivedByALoad

/-- The derivative of the received power density divided by S with respect to the load resistance rl is (Ro − rl)/(Ro + rl)³. -/
theorem deriv_received_power_density_div_s (Ro rl : ℝ) (hRo : 0 < Ro) (hrl : 0 < rl) :
    deriv (fun rl ↦ rl / (Ro + rl) ^ 2) rl = (Ro - rl) / (Ro + rl) ^ 3 := by
  have hder : HasDerivAt (fun rl ↦ rl / (Ro + rl) ^ 2) _ rl :=
    (hasDerivAt_id' _).fun_div (((hasDerivAt_id' _).const_add Ro).fun_pow 2) (by positivity)
  rw [hder.deriv]
  field_simp
  ring

/-- When the load resistance equals the source resistance Ro, the received power density divided by S is 1/(4Ro). -/
theorem received_power_density_div_s_at_equal_resistances (Ro : ℝ) (hRo : 0 < Ro) :
    Ro / (Ro + Ro) ^ 2 = 1 / (4 * Ro) := by
  field_simp
  ring

end NoisePowerReceivedByALoad
